import Mathlib

/-!
# Germanium composition difference across a SiGe film during oxidation

A SiGe film on a buried oxide is oxidised from above. The growing oxide takes up no Ge and the buried oxide passes none, so Ge set free at the oxidation front spreads downward by diffusion. The number of atoms per film volume is taken as independent of composition, and the composition profile as settled and nearly uniform.

h is the current film thickness, v = −dh/dt the constant speed at which film thickness is lost, D the constant Si–Ge interdiffusivity, and xb the mean Ge atom fraction of the film. The dimensionless number p stands for vh/D; the profiles used are expansions in small p. The bottom of the film is at the buried oxide, the top at the oxidation front.
-/

open Real

namespace GermaniumCompositionDifferenceAcrossASige

/-- For the first-order, parabolic composition profile, the Ge fraction at the top of the film minus that at the bottom equals xb·v·h/(2D). -/
theorem top_bottom_difference_of_parabolic_profile (h v D xb : ℝ) (hh : 0 < h) (hv : 0 < v) (hD : 0 < D) (hxb : 0 < xb) :
    xb * (1 + v * h / D * (h ^ 2 / (2 * h ^ 2) - 1 / 6)) - xb * (1 + v * h / D * (0 ^ 2 / (2 * h ^ 2) - 1 / 6)) = xb * v * h / (2 * D) := by
  field_simp
  ring

/-- For the composition profile up to second order in p, taken relative to the mean Ge fraction, the top value minus the bottom value equals p/2 + p²/12. -/
theorem relative_top_bottom_difference_of_second_order_profile (p : ℝ) (hp : 0 < p) :
    1 + p * (1 ^ 2 / 2 - 1 / 6) + p ^ 2 * (1 ^ 4 / 12 - 1 / 60) - (1 + p * (0 ^ 2 / 2 - 1 / 6) + p ^ 2 * (0 ^ 4 / 12 - 1 / 60)) = p / 2 + p ^ 2 / 12 := by
  ring

end GermaniumCompositionDifferenceAcrossASige
